import Mathlib

/-!
# Second-order orbital relaxation of a hole in a closed-shell Hartree–Fock system

An α electron is removed from spatial orbital c of a closed-shell Hartree–Fock parent with fixed nuclei and real orbitals. As the ion relaxes, another occupied orbital j mixes with a virtual orbital a. Aa = (aj|cc) and Bb = (ac|jc) are Coulomb-type and exchange-type two-electron integrals between charge distributions; ds = ε_a − ε_j is the parent's orbital energy gap. The pair couples to the hole through Aa − Bb for spin α and Aa for spin β, contributing ((Aa − Bb)² + Aa²)/ds to the relaxation energy at second order in the electron interaction strength. If both spins share one first-order mixing amplitude xx (charge relaxation only), the pair's second-order energy relative to the frozen-orbital ion is 2·ds·xx² − 2(2Aa − Bb)·xx. The theorems take Aa, Bb, ds and xx positive.
-/

open Real

namespace SecondOrderOrbitalRelaxationOfA

/-- The sum of the squared α and β couplings, (Aa − Bb)² + Aa², equals the charge relaxation part 2(Aa − Bb/2)² plus the spin polarization part Bb²/2. -/
theorem relaxation_numerator_splits_into_charge_and_spin_parts (Aa Bb : ℝ) (hAa : 0 < Aa) (hBb : 0 < Bb) :
    (Aa - Bb) ^ 2 + Aa ^ 2 = 2 * (Aa - Bb / 2) ^ 2 + Bb ^ 2 / 2 := by
  ring

/-- The derivative of the pair's second-order energy with respect to the amplitude xx shared by both spins is 4·ds·(xx − (Aa − Bb/2)/ds). -/
theorem pair_energy_derivative_in_common_amplitude (Aa Bb xx ds : ℝ) (hAa : 0 < Aa) (hBb : 0 < Bb) (hxx : 0 < xx) (hds : 0 < ds) :
    deriv (fun xx ↦ 2 * ds * xx ^ 2 - 2 * (2 * Aa - Bb) * xx) xx = 4 * ds * (xx - (Aa - Bb / 2) / ds) := by
  have hder : HasDerivAt (fun xx ↦ 2 * ds * xx ^ 2 - 2 * (2 * Aa - Bb) * xx) _ xx :=
    (((hasDerivAt_id' _).fun_pow 2).const_mul (2 * ds)).fun_sub ((hasDerivAt_id' _).const_mul (2 * (2 * Aa - Bb)))
  rw [hder.deriv]
  field_simp
  ring

/-- At the shared amplitude (Aa − Bb/2)/ds, the pair's second-order energy relative to the frozen-orbital ion equals −2(Aa − Bb/2)²/ds. -/
theorem pair_energy_at_stationary_common_amplitude (Aa Bb ds : ℝ) (hAa : 0 < Aa) (hBb : 0 < Bb) (hds : 0 < ds) :
    2 * ds * ((Aa - Bb / 2) / ds) ^ 2 - 2 * (2 * Aa - Bb) * ((Aa - Bb / 2) / ds) = (-2) * (Aa - Bb / 2) ^ 2 / ds := by
  field_simp
  ring

end SecondOrderOrbitalRelaxationOfA
